import Mathlib

/-!
# Polaron shift of a displaced oscillator and optical phonons in a polar continuum

An electronic excitation couples linearly to a harmonic mode of unchanged frequency: H = ħωa†a + g(a+a†). Here ww is ħω, gg is g, ll is λ in the shift a→a−λ, and pp, qq are real stand-ins for a†, a. The coordinate xr is ξ=(a+a†)/√2. The ground-state potential is ħωξ²/2; the excited-state potential, measured from the vertical excitation energy, is ħωξ²/2+√2gξ.

In an isotropic polar continuum with dispersionless optical phonons (SI units), uu is the mass-scaled relative ionic displacement w, gm is γ in the ionic polarisation γw, wt is the frequency ω_T of the short-range restoring force, Dd is the electric displacement D, e0 is the vacuum permittivity ε₀, and einf is the high-frequency dielectric constant ε∞. The static dielectric constant is εs=ε∞+γ²/(ε₀ω_T²), and the longitudinal optical frequency obeys ω²=ω_T²+γ²/(ε₀ε∞). All variables except xr are taken positive.
-/

open Real

namespace PolaronShiftOfADisplacedOscillator

/-- With a† and a replaced by real numbers, shifting both by −λ turns the Hamiltonian into the oscillator term, a linear term with coefficient g − ħωλ, and the constant ħωλ² − 2gλ. -/
theorem shifted_hamiltonian_expansion (ww gg ll pp qq : ℝ) (hww : 0 < ww) (hgg : 0 < gg) (hll : 0 < ll) (hpp : 0 < pp)
    (hqq : 0 < qq) :
    ww * (pp - ll) * (qq - ll) + gg * (pp + qq - 2 * ll) = ww * pp * qq + (gg - ww * ll) * (pp + qq) + ww * ll ^ 2 - 2 * gg * ll := by
  ring

/-- At λ = g/ħω the constant ħωλ² − 2gλ equals −g²/ħω, the negative of the polaron shift. -/
theorem constant_term_eq_neg_polaron_shift (ww gg : ℝ) (hww : 0 < ww) (hgg : 0 < gg) :
    ww * (gg / ww) ^ 2 - 2 * gg * (gg / ww) = (-gg ^ 2) / ww := by
  field_simp
  ring

/-- The derivative of the excited-state potential with respect to ξ vanishes at ξ₀ = −√2g/ħω. The equation is written with 1 added to both sides. -/
theorem excited_potential_stationary_at_displaced_position (ww gg : ℝ) (hww : 0 < ww) (hgg : 0 < gg) :
    deriv (fun xr ↦ ww * xr ^ 2 / 2 + √2 * gg * xr) ((-√2) * gg / ww) + 1 = 1 := by
  have hder : HasDerivAt (fun xr ↦ ww * xr ^ 2 / 2 + √2 * gg * xr) _ ((-√2) * gg / ww) :=
    ((((hasDerivAt_id' _).fun_pow 2).const_mul ww).div_const 2).fun_add ((hasDerivAt_id' _).const_mul (√2 * gg))
  rw [hder.deriv]
  grind

/-- At ξ₀ = −√2g/ħω the excited-state potential lies below its value at ξ = 0 by the polaron shift g²/ħω. -/
theorem excited_potential_at_displaced_position_eq_neg_polaron_shift (ww gg : ℝ) (hww : 0 < ww) (hgg : 0 < gg) :
    ww * ((-√2) * gg / ww) ^ 2 / 2 + √2 * gg * ((-√2) * gg / ww) = (-gg ^ 2) / ww := by
  field_simp
  rw [Real.sq_sqrt (by positivity)]
  ring

/-- At ξ₀ = −√2g/ħω the ground-state potential equals the polaron shift g²/ħω. -/
theorem ground_potential_at_displaced_position_eq_polaron_shift (ww gg : ℝ) (hww : 0 < ww) (hgg : 0 < gg) :
    ww * ((-√2) * gg / ww) ^ 2 / 2 = gg ^ 2 / ww := by
  grind

/-- The sum of the elastic and electrostatic energy densities splits into a harmonic term ω²w²/2 at the longitudinal optical frequency, a linear coupling −γDw/(ε₀ε∞), and a term D²/(2ε₀ε∞) independent of w. -/
theorem elastic_plus_electrostatic_energy_density_expansion (gm wt e0 einf Dd uu : ℝ) (hgm : 0 < gm) (hwt : 0 < wt) (he0 : 0 < e0) (heinf : 0 < einf)
    (hDd : 0 < Dd) (huu : 0 < uu) :
    wt ^ 2 * uu ^ 2 / 2 + (Dd - gm * uu) ^ 2 / (2 * e0 * einf) = (wt ^ 2 + gm ^ 2 / (e0 * einf)) * uu ^ 2 / 2 - gm * Dd * uu / (e0 * einf) + Dd ^ 2 / (2 * e0 * einf) := by
  ring

/-- The squared longitudinal optical frequency equals ω_T² εs/ε∞. -/
theorem longitudinal_frequency_sq_from_dielectric_ratio (gm wt e0 einf : ℝ) (hgm : 0 < gm) (hwt : 0 < wt) (he0 : 0 < e0) (heinf : 0 < einf) :
    wt ^ 2 + gm ^ 2 / (e0 * einf) = wt ^ 2 * (einf + gm ^ 2 / (e0 * wt ^ 2)) / einf := by
  field_simp

/-- The difference 1/ε∞ − 1/εs equals γ²/(ε₀ε∞²ω²), where ω is the longitudinal optical frequency. -/
theorem inverse_dielectric_constant_difference (gm wt e0 einf : ℝ) (hgm : 0 < gm) (hwt : 0 < wt) (he0 : 0 < e0) (heinf : 0 < einf) :
    1 / einf - 1 / (einf + gm ^ 2 / (e0 * wt ^ 2)) = gm ^ 2 / (e0 * einf ^ 2 * (wt ^ 2 + gm ^ 2 / (e0 * einf))) := by
  field_simp
  ring

/-- At the ionic displacement w = γD/(ε₀ε∞ω_T² + γ²), the elastic and electrostatic energy densities add up to D²/(2ε₀εs), with the static dielectric constant εs. -/
theorem energy_density_at_equilibrium_displacement (gm wt e0 einf Dd : ℝ) (hgm : 0 < gm) (hwt : 0 < wt) (he0 : 0 < e0) (heinf : 0 < einf)
    (hDd : 0 < Dd) :
    wt ^ 2 * (gm * Dd / (e0 * einf * wt ^ 2 + gm ^ 2)) ^ 2 / 2 + (Dd - gm * (gm * Dd / (e0 * einf * wt ^ 2 + gm ^ 2))) ^ 2 / (2 * e0 * einf) = Dd ^ 2 / (2 * e0 * (einf + gm ^ 2 / (e0 * wt ^ 2))) := by
  field_simp
  ring

end PolaronShiftOfADisplacedOscillator
